import Mathlib

/-!
# Electron density under a thin AlN barrier on GaN

An undoped AlN/GaN heterostructure has a two-dimensional electron gas at its interface, supplied by donors on the AlN surface. The barrier is free of charge, the field in the GaN below the gas is zero, and the energy needed to fill the gas is neglected. The donor level is partly filled and sits at the Fermi level. Gauss's law then gives the electron density per area nP = s/q − k·A/(q²·x).

Here q is the elementary charge, s the polarization charge per area at the interface, k the permittivity of the barrier and x its thickness. The energy A is the depth of the donor level below the AlN conduction-band edge minus the conduction-band step from GaN to AlN. The critical thickness, at which the gas begins to form, is tc = k·A/(q·s). The donor level deepens by the energy g, and s falls by the fraction r1.
-/

open Real

namespace ElectronDensityUnderAThinAln

/-- The electron density equals s/q times 1 − tc/x, where tc is the critical thickness and x the barrier thickness. -/
theorem density_eq_in_terms_of_critical_thickness (q s k x A nP tc : ℝ) (hq : 0 < q) (hs : 0 < s) (hk : 0 < k) (hx : 0 < x) (hA : 0 < A)
    (enP : nP = s / q - k * A / (q ^ 2 * x)) (etc : tc = k * A / (q * s)) :
    nP = s / q * (1 - tc / x) := by
  subst etc enP
  field_simp

/-- The derivative of the electron density with respect to the barrier thickness x is (s/q)·tc/x². -/
theorem deriv_density_wrt_barrier_thickness (q s k x A tc : ℝ) (hq : 0 < q) (hs : 0 < s) (hk : 0 < k) (hx : 0 < x) (hA : 0 < A)
    (etc : tc = k * A / (q * s)) :
    deriv (fun x ↦ s / q - k * A / (q ^ 2 * x)) x = s / q * tc / x ^ 2 := by
  subst etc
  have hder : HasDerivAt (fun x ↦ s / q - k * A / (q ^ 2 * x)) _ x :=
    ((hasDerivAt_const _ (k * A)).fun_div ((hasDerivAt_id' _).const_mul (q ^ 2)) (by positivity)).const_sub (s / q)
  rw [hder.deriv]
  field_simp
  ring

/-- The change in electron density when the barrier grows from 2 to 3 nm is 10/3 times the change from 4 to 5 nm, provided the latter is not zero. -/
theorem ratio_of_density_gains_for_equal_thickness_steps (q s k A : ℝ) (hq : 0 < q) (hs : 0 < s) (hk : 0 < k) (hA : 0 < A)
    (hne : s / q - k * A / (q ^ 2 * 5) - (s / q - k * A / (q ^ 2 * 4)) ≠ 0) :
    (s / q - k * A / (q ^ 2 * 3) - (s / q - k * A / (q ^ 2 * 2))) / (s / q - k * A / (q ^ 2 * 5) - (s / q - k * A / (q ^ 2 * 4))) = 10 / 3 := by
  grind

/-- If the donor level deepens by g, the electron density falls by k·g/(q²·x). -/
theorem density_loss_for_deeper_donor (q s k x A g nP : ℝ) (hq : 0 < q) (hs : 0 < s) (hk : 0 < k) (hx : 0 < x) (hA : 0 < A)
    (hg : 0 < g) (enP : nP = s / q - k * A / (q ^ 2 * x)) :
    nP - (s / q - k * (A + g) / (q ^ 2 * x)) = k * g / (q ^ 2 * x) := by
  subst enP
  ring

/-- If the donor level deepens by g, the electron density falls by the fraction (g/A)·tc/(x − tc), where tc is the critical thickness before the change. -/
theorem fractional_density_loss_for_deeper_donor (q s k x A g nP tc : ℝ) (hq : 0 < q) (hs : 0 < s) (hk : 0 < k) (hx : 0 < x) (hA : 0 < A)
    (hg : 0 < g) (hne : nP ≠ 0) (hne1 : x - tc ≠ 0) (enP : nP = s / q - k * A / (q ^ 2 * x))
    (etc : tc = k * A / (q * s)) :
    (nP - (s / q - k * (A + g) / (q ^ 2 * x))) / nP = g / A * tc / (x - tc) := by
  subst etc enP
  field_simp
  ring

/-- If the polarization charge falls by the fraction r1, the electron density falls by r1·s/q. -/
theorem density_loss_for_smaller_polarization_charge (q s k x A r1 nP : ℝ) (hq : 0 < q) (hs : 0 < s) (hk : 0 < k) (hx : 0 < x) (hA : 0 < A)
    (hr1 : 0 < r1) (enP : nP = s / q - k * A / (q ^ 2 * x)) :
    nP - (s * (1 - r1) / q - k * A / (q ^ 2 * x)) = r1 * s / q := by
  subst enP
  ring

/-- If the polarization charge falls by the fraction r1, the electron density falls by the fraction r1/(1 − tc/x), where tc is the critical thickness before the change. -/
theorem fractional_density_loss_for_smaller_polarization_charge (q s k x A r1 nP tc : ℝ) (hq : 0 < q) (hs : 0 < s) (hk : 0 < k) (hx : 0 < x) (hA : 0 < A)
    (hr1 : 0 < r1) (hne : nP ≠ 0) (hne1 : 1 - tc / x ≠ 0)
    (enP : nP = s / q - k * A / (q ^ 2 * x)) (etc : tc = k * A / (q * s)) :
    (nP - (s * (1 - r1) / q - k * A / (q ^ 2 * x))) / nP = r1 / (1 - tc / x) := by
  subst etc enP
  field_simp
  ring

end ElectronDensityUnderAThinAln
